import Mathlib

/-!
# Lateral shifts of valley states in a silicon quantum dot

An electron in a silicon MOS quantum dot is confined harmonically along the lateral axis x, with the same spring constant kk = mω² for both valleys (mass m, angular frequency ω). The confinement is centred at x = 0 when no field is applied. A uniform lateral electric field exerts the force f on the electron along x.

The orbital ground state has a Gaussian probability density with centre Xc and oscillator length L = √(ħ/(mω)).

The oxide interface couples the two valleys K and K̄. For a real coupling d + g·x, where d is its value at x = 0 and g its slope along x, the valley combinations (K ± K̄)/√2 decouple. Without a field, their potential energies are kk·x²/2 ± (d + g·x).
-/

open Real

namespace LateralShiftsOfValleyStatesIn

/-- The potential energy of the harmonically confined electron under a constant force f is a harmonic potential with the same spring constant, centred at f/kk and lowered by f²/(2·kk). -/
theorem harmonic_potential_with_force_eq_shifted (x kk f : ℝ) (hkk : 0 < kk) (hf : 0 < f) :
    kk * x ^ 2 / 2 - f * x = kk * (x - f / kk) ^ 2 / 2 - f ^ 2 / (2 * kk) := by
  field_simp
  ring

/-- The derivative of the unnormalised Gaussian ground-state density with respect to its centre Xc is the density times √2/L times √2·(x − Xc)/L. The last factor is the ratio of the first excited orbital to the ground orbital. -/
theorem deriv_gaussian_density_wrt_centre (x Xc L : ℝ) (hL : 0 < L) :
    deriv (fun Xc ↦ exp ((-(x - Xc) ^ 2) / L ^ 2)) Xc = √2 / L * (√2 * (x - Xc) / L) * exp ((-(x - Xc) ^ 2) / L ^ 2) := by
  have hder : HasDerivAt (fun Xc ↦ exp ((-(x - Xc) ^ 2) / L ^ 2)) _ Xc :=
    ((((hasDerivAt_id' _).const_sub x).fun_pow 2).fun_neg.div_const (L ^ 2)).exp
  rw [hder.deriv]
  field_simp
  rw [Real.sq_sqrt (by positivity)]
  ring

/-- For the valley combination with the plus sign, the linear coupling moves the centre of the harmonic potential to −g/kk and adds the constant energy d − g²/(2·kk). -/
theorem symmetric_valley_potential_eq_shifted (x kk d g : ℝ) (hkk : 0 < kk) (hd : 0 < d) (hg : 0 < g) :
    kk * x ^ 2 / 2 + (d + g * x) = kk * (x + g / kk) ^ 2 / 2 + d - g ^ 2 / (2 * kk) := by
  field_simp
  ring

/-- For the valley combination with the minus sign, the linear coupling moves the centre of the harmonic potential to +g/kk and adds the constant energy −d − g²/(2·kk). -/
theorem antisymmetric_valley_potential_eq_shifted (x kk d g : ℝ) (hkk : 0 < kk) (hd : 0 < d) (hg : 0 < g) :
    kk * x ^ 2 / 2 - (d + g * x) = kk * (x - g / kk) ^ 2 / 2 - d - g ^ 2 / (2 * kk) := by
  field_simp
  ring

end LateralShiftsOfValleyStatesIn
